import Mathlib

/-!
# The truncated Legendre expansion of the electron–electron distance at coalescence

Two electrons lie at the same distance r from a nucleus, and their position vectors enclose the angle θ. Their separation is 2r·sin(θ/2) = −Σ w_l·P_l(cos θ), summed over l ≥ 0, with Legendre polynomials P_l and w_l = 4r/((2l−1)(2l+3)). Let S(θ) be this series cut off after l = n. The following results are taken as premises. At coalescence (θ = 0), where the true separation vanishes, the sum telescopes to S(0)/r = 1/(2n+1) + 1/(2n+3). The squared truncation error, averaged over directions, is the sum of w_l²/(2l+1) over l > n. The coefficient of θ² in S(θ)/r is (n+1)/4 − (3/16)·S(0)/r. The theorems are algebraic identities between these expressions, with lengths in units of r. The cutoff n and the Legendre index l are treated as real numbers for which the denominators are nonzero.
-/

open Real

namespace TheTruncatedLegendreExpansionOfThe

/-- The truncated separation at coalescence, S(0)/r = 1/(2n+1) + 1/(2n+3), equals 4(n+1)/((2n+1)(2n+3)). -/
theorem truncated_separation_at_coalescence_as_single_fraction (n : ℝ) (hne : 2 * n + 1 ≠ 0) (hne1 : 2 * n + 3 ≠ 0)
    (hne2 : (2 * n + 1) * (2 * n + 3) ≠ 0) :
    1 / (2 * n + 1) + 1 / (2 * n + 3) = 4 * (n + 1) / ((2 * n + 1) * (2 * n + 3)) := by
  field_simp
  ring

/-- The truncated separation at coalescence, S(0)/r, equals 1/(n+1) times the correction factor 1 + 1/((2n+1)(2n+3)). -/
theorem truncated_separation_at_coalescence_with_relative_correction (n : ℝ) (hne : 2 * n + 1 ≠ 0) (hne1 : 2 * n + 3 ≠ 0) (hne2 : n + 1 ≠ 0)
    (hne3 : (2 * n + 1) * (2 * n + 3) ≠ 0) :
    1 / (2 * n + 1) + 1 / (2 * n + 3) = (1 + 1 / ((2 * n + 1) * (2 * n + 3))) / (n + 1) := by
  field_simp
  ring

/-- The contribution w_l²/(2l+1) of partial wave l to the mean square error, in units of r², equals 2/((2l−1)²(2l+1)²) minus the same expression at l+1. -/
theorem mean_square_error_term_as_difference (l : ℝ) (hne : (2 * l - 1) ^ 2 * (2 * l + 3) ^ 2 * (2 * l + 1) ≠ 0)
    (hne1 : (2 * l - 1) ^ 2 * (2 * l + 1) ^ 2 ≠ 0)
    (hne2 : (2 * l + 1) ^ 2 * (2 * l + 3) ^ 2 ≠ 0) :
    16 / ((2 * l - 1) ^ 2 * (2 * l + 3) ^ 2 * (2 * l + 1)) = 2 / ((2 * l - 1) ^ 2 * (2 * l + 1) ^ 2) - 2 / ((2 * l + 1) ^ 2 * (2 * l + 3) ^ 2) := by
  grind

/-- The expression (n+1)/4 − (3/16)·S(0)/r for the coefficient of θ² in S(θ)/r equals the coalescence value S(0)/r times n(n+2)/4. -/
theorem quadratic_coefficient_factors_through_coalescence_value (n : ℝ) (hne : 2 * n + 1 ≠ 0) (hne1 : 2 * n + 3 ≠ 0) :
    (n + 1) / 4 - 3 / 16 * (1 / (2 * n + 1) + 1 / (2 * n + 3)) = (1 / (2 * n + 1) + 1 / (2 * n + 3)) * n * (n + 2) / 4 := by
  grind

end TheTruncatedLegendreExpansionOfThe
